# A Hurwitz–Radon family of real n × n matrices, n > 0, has at most n − 1 members

In the plane, take the quarter turn and a unit vector,

$$
J=\begin{pmatrix}0&-1\\1&0\end{pmatrix},\qquad v=\begin{pmatrix}\cos\theta\\ \sin\theta\end{pmatrix},\qquad Jv=\begin{pmatrix}-\sin\theta\\ \cos\theta\end{pmatrix}.
$$

The vector $Jv$ is perpendicular to $v$ because $J$ is antisymmetric, and it has unit length because, in addition, $J^2=-1$. Suppose that there were a second real antisymmetric matrix $K$ with $K^2=-1$ and $JK=-KJ$. Then $Kv$ would also be a unit vector perpendicular to $v$, and anticommutation would make it perpendicular to $Jv$ as well. The plane has no room for three mutually perpendicular unit vectors, so $K$ does not exist.

The same argument works in any dimension $n>0$. A family of $k$ such matrices turns one unit vector into $k+1$ orthonormal vectors, and therefore $k+1\le n$.

The Lean development uses Mathlib's real matrices. In its notation `A *ᵥ x` is the matrix $A$ applied to the vector $x$, `x ⬝ᵥ y` is the dot product $x\cdot y=\sum_m x_m y_m$, and `Aᵀ` is the transpose.

```lean
import Mathlib

open Matrix

namespace HurwitzRadonFrame

noncomputable section
```

## The three matrix relations

Let $J_0,\dots,J_{k-1}$ be real $n\times n$ matrices. They form a Hurwitz–Radon family if

$$
J_i^{T}=-J_i,\qquad J_i^2=-1,\qquad J_iJ_j=-J_jJ_i\quad(i\neq j),
$$

where $1$ stands for the identity matrix. The indices start at zero, as they do in the type `Fin k`; the comments in the code count the same matrices from one.

The last two relations are those of the spatial Dirac matrices in the signature $(+,-,-,-)$. For relativistic quantum mechanics the result therefore limits how many matrices of this kind can act on a space of $n$ real components, provided that they are real and antisymmetric; complex Dirac matrices are not covered as they stand.

The structure `IsHurwitzRadon` is a proposition about a given family `J`, with one field for each relation. The family may be empty, since $k=0$ is allowed.

```lean
/-- A Hurwitz-Radon family: real antisymmetric matrices that square to `-1` and
pairwise anticommute. -/
structure IsHurwitzRadon {k n : ℕ} (J : Fin k → Matrix (Fin n) (Fin n) ℝ) : Prop where
  antisymm : ∀ i, (J i)ᵀ = -J i
  square : ∀ i, J i * J i = -1
  anticomm : ∀ i j, i ≠ j → J i * J j = -(J j * J i)
```

## The vectors generated from v

Given a vector $v$, define $k+1$ vectors by

$$
e_0=v,\qquad e_{i+1}=J_iv\quad(0\le i<k).
$$

In Lean, `frame J v a` is $e_a$, with $a$ running over `Fin (k + 1)`. The function `Fin.cons` puts $v$ in front of the list of images $J_iv$. Nothing is assumed about the length of $v$ at this point.

```lean
/-- The list of vectors `v, J₁ v, ..., J_k v`. -/
def frame {k n : ℕ} (J : Fin k → Matrix (Fin n) (Fin n) ℝ) (v : Fin n → ℝ) :
    Fin (k + 1) → Fin n → ℝ :=
  Fin.cons (α := fun _ => Fin n → ℝ) v (fun i => J i *ᵥ v)
```

## Antisymmetry and the right angle

For any matrix $A$, moving it across the dot product turns it into its transpose. If $A^T=-A$, then

$$
x\cdot(Ay)=(A^{T}x)\cdot y=-(Ax)\cdot y,
$$

which is the same as $(Ax)\cdot y=-\,x\cdot(Ay)$. The rewriting in the proof follows this line from left to right: it transposes the matrix, replaces $A^T$ by $-A$, and cancels the two signs.

```lean
/-- An antisymmetric matrix changes sign when it is moved across the dot product. -/
theorem antisymm_dotProduct {n : ℕ} {A : Matrix (Fin n) (Fin n) ℝ} (hA : Aᵀ = -A)
    (x y : Fin n → ℝ) : (A *ᵥ x) ⬝ᵥ y = -(x ⬝ᵥ (A *ᵥ y)) := by
  rw [Matrix.dotProduct_mulVec, ← Matrix.mulVec_transpose, hA, Matrix.neg_mulVec,
    neg_dotProduct, neg_neg]
```

Now set $x=y=v$. The identity reads $(Av)\cdot v=-\,v\cdot(Av)$, while the dot product is symmetric, so $(Av)\cdot v=v\cdot(Av)$. A real number equal to its own negative vanishes:

$$
v\cdot(Av)=0.
$$

The two facts are named `h` and `c` in the proof, and `linarith` draws the conclusion from them.

```lean
/-- An antisymmetric matrix sends every vector to a vector perpendicular to it. -/
theorem dotProduct_antisymm_self {n : ℕ} {A : Matrix (Fin n) (Fin n) ℝ} (hA : Aᵀ = -A)
    (v : Fin n → ℝ) : v ⬝ᵥ (A *ᵥ v) = 0 := by
  have h := antisymm_dotProduct hA v v
  have c := dotProduct_comm (A *ᵥ v) v
  linarith
```

## The square relation and the length

Antisymmetry alone does not fix the length of $J_iv$. That comes from $J_i^2=-1$:

$$
(J_iv)\cdot(J_iv)=-\,v\cdot(J_iJ_iv)=-\,v\cdot(-v)=v\cdot v.
$$

Each $J_i$ thus preserves the squared length of every vector. The first equality is the rule for moving an antisymmetric matrix, and the second inserts `hJ.square i`.

```lean
/-- Each matrix of a Hurwitz-Radon family preserves the squared length of a vector. -/
theorem image_length {k n : ℕ} {J : Fin k → Matrix (Fin n) (Fin n) ℝ}
    (hJ : IsHurwitzRadon J) (v : Fin n → ℝ) (i : Fin k) :
    (J i *ᵥ v) ⬝ᵥ (J i *ᵥ v) = v ⬝ᵥ v := by
  rw [antisymm_dotProduct (hJ.antisymm i), Matrix.mulVec_mulVec, hJ.square i,
    Matrix.neg_mulVec, Matrix.one_mulVec, dotProduct_neg, neg_neg]
```

## Anticommutation and the remaining right angles

Let $i\neq j$. Moving $J_i$ across the dot product and then exchanging the two matrices gives

$$
(J_iv)\cdot(J_jv)=-\,v\cdot(J_iJ_jv)=v\cdot(J_jJ_iv).
$$

If we start from the other order and move $J_j$ instead, we find

$$
(J_jv)\cdot(J_iv)=-\,v\cdot(J_jJ_iv).
$$

The right-hand sides are opposite, and the left-hand sides are equal by the symmetry of the dot product. Both are therefore zero, so $J_iv\perp J_jv$.

In the proof, `h1` becomes the first of these equations after the rewriting with `hJ.anticomm`, `h2` becomes the second, and `c` is the symmetry.

```lean
/-- Two different matrices of a Hurwitz-Radon family send a vector to perpendicular
vectors. -/
theorem image_perp {k n : ℕ} {J : Fin k → Matrix (Fin n) (Fin n) ℝ}
    (hJ : IsHurwitzRadon J) (v : Fin n → ℝ) {i j : Fin k} (hij : i ≠ j) :
    (J i *ᵥ v) ⬝ᵥ (J j *ᵥ v) = 0 := by
  have h1 := antisymm_dotProduct (hJ.antisymm i) v (J j *ᵥ v)
  have h2 := antisymm_dotProduct (hJ.antisymm j) v (J i *ᵥ v)
  -- anticommutation makes the two orderings opposite, symmetry makes them equal
  rw [Matrix.mulVec_mulVec, hJ.anticomm i j hij, Matrix.neg_mulVec, dotProduct_neg] at h1
  rw [Matrix.mulVec_mulVec] at h2
  have c := dotProduct_comm (J i *ᵥ v) (J j *ᵥ v)
  linarith
```

## The Gram matrix

The three results combine into one formula for all the dot products among the $e_a$:

$$
e_a\cdot e_b=\delta_{ab}\,(v\cdot v),\qquad 0\le a,b\le k.
$$

There are four cases, according to whether each index is zero or a successor:

- For $a=b=0$ the formula is the trivial statement $v\cdot v=v\cdot v$.
- For $a=0$, $b=j+1$ it is $v\cdot(J_jv)=0$.
- For $a=i+1$, $b=0$ it is the same fact with the factors exchanged.
- For $a=i+1$, $b=j+1$ it is the preservation of length if $i=j$, and the perpendicularity of the images if $i\ne j$.

The Lean proof has the same four branches, and the Kronecker delta appears as an `if a = b then ... else ...`. The formula holds for every $v$, including the zero vector, for which it says that all the dot products vanish.

```lean
/-- For a Hurwitz-Radon family `J₁, ..., J_k` and any vector `v`, the vectors `v, J₁ v, ..., J_k v`
are mutually perpendicular and all have the squared length of `v`. -/
theorem frame_gram {k n : ℕ} {J : Fin k → Matrix (Fin n) (Fin n) ℝ}
    (hJ : IsHurwitzRadon J) (v : Fin n → ℝ) (a b : Fin (k + 1)) :
    frame J v a ⬝ᵥ frame J v b = if a = b then v ⬝ᵥ v else 0 := by
  cases a using Fin.cases with
  | zero =>
    cases b using Fin.cases with
    | zero =>
      rw [if_pos rfl]
      rfl
    | succ j =>
      rw [if_neg (Fin.succ_ne_zero j).symm]
      exact dotProduct_antisymm_self (hJ.antisymm j) v
  | succ i =>
    cases b using Fin.cases with
    | zero =>
      rw [if_neg (Fin.succ_ne_zero i), dotProduct_comm]
      exact dotProduct_antisymm_self (hJ.antisymm i) v
    | succ j =>
      by_cases h : i = j
      · subst h
        rw [if_pos rfl]
        exact image_length hJ v i
      · rw [if_neg (fun e => h (Fin.succ_injective _ e))]
        exact image_perp hJ v h
```

Now let $v\cdot v=1$, and write the vectors $e_a$ as the rows of a $(k+1)\times n$ matrix $F$, so that $F_{am}=(e_a)_m$. Then

$$
(FF^{T})_{ab}=\sum_{m}F_{am}F_{bm}=e_a\cdot e_b=\delta_{ab},
$$

which means that $FF^T$ is the identity matrix of size $k+1$. The matrix $F$ is written `Matrix.of (frame J v)` in the code, and the equality is proved entry by entry.

```lean
/-- For a Hurwitz-Radon family `J₁, ..., J_k` and a unit vector `v`, the matrix with rows `v, J₁ v,
..., J_k v` times its transpose is the identity. -/
theorem frame_mul_transpose {k n : ℕ} {J : Fin k → Matrix (Fin n) (Fin n) ℝ}
    (hJ : IsHurwitzRadon J) {v : Fin n → ℝ} (hv : v ⬝ᵥ v = 1) :
    Matrix.of (frame J v) * (Matrix.of (frame J v))ᵀ = 1 := by
  ext a b
  have h := frame_gram hJ v a b
  rw [hv] at h
  rw [Matrix.mul_apply, Matrix.one_apply]
  exact h
```

## Orthonormality and the bound

For a unit vector the Gram formula becomes $e_a\cdot e_b=\delta_{ab}$, which is orthonormality. The bound follows by comparing ranks. The rank of a product is at most the rank of its left factor, and the rank of $F$ is at most its number of columns, so

$$
k+1=\operatorname{rank}(FF^{T})\le\operatorname{rank}F\le n.
$$

This needs one unit vector. Since $n>0$, the coordinate vector with entry $1$ at position $0$ and zeros elsewhere will do. For $n=0$ there is no unit vector, and the bound fails, because empty matrices satisfy all three relations for any $k$.

The theorem `orthonormal_frame_and_bound` takes two hypotheses: `hn`, which says that $n>0$, and `hJ`, which says that the matrices form a Hurwitz–Radon family. It concludes two things:

1. For every $v$ with $v\cdot v=1$, the dot products of $v,J_0v,\dots,J_{k-1}v$ are $1$ on the diagonal and $0$ off it.
2. The number of matrices satisfies $k+1\le n$.

Unit length and orthonormality are both expressed through the dot product, so the geometry is the ordinary Euclidean one. The bound is written as $k+1\le n$ and not as $k\le n-1$, which avoids subtraction of natural numbers.

In the proof, `hF` is the equation $FF^T=1$ for the coordinate vector, and `h1` and `h2` are the two rank inequalities.

```lean
/-- For a Hurwitz-Radon family of `k` matrices of size `n > 0`, the vectors
`v, J₁ v, ..., J_k v` are orthonormal for every unit vector `v`, and `k + 1 ≤ n`. -/
theorem orthonormal_frame_and_bound {k n : ℕ} (hn : 0 < n)
    {J : Fin k → Matrix (Fin n) (Fin n) ℝ} (hJ : IsHurwitzRadon J) :
    (∀ v : Fin n → ℝ, v ⬝ᵥ v = 1 →
      ∀ a b, frame J v a ⬝ᵥ frame J v b = if a = b then 1 else 0) ∧ k + 1 ≤ n := by
  constructor
  · intro v hv a b
    rw [frame_gram hJ v a b, hv]
  · -- a coordinate vector gives k + 1 orthonormal rows of length n; compare ranks
    have hv : (Pi.single ⟨0, hn⟩ 1 : Fin n → ℝ) ⬝ᵥ Pi.single ⟨0, hn⟩ 1 = 1 := by simp
    have hF := frame_mul_transpose hJ hv
    have h1 := Matrix.rank_mul_le_left (Matrix.of (frame J (Pi.single ⟨0, hn⟩ 1)))
      (Matrix.of (frame J (Pi.single ⟨0, hn⟩ 1)))ᵀ
    rw [hF, Matrix.rank_one, Fintype.card_fin] at h1
    have h2 := Matrix.rank_le_card_width (Matrix.of (frame J (Pi.single ⟨0, hn⟩ 1)))
    rw [Fintype.card_fin] at h2
    exact h1.trans h2
```

The theorem of Hurwitz and Radon determines the largest possible $k$ exactly for each $n$, and that number is often much smaller than $n-1$. For odd $n>1$ the determinant already shows the gap: $J_i^2=-1$ would give $(\det J_i)^2=(-1)^n=-1$, which is impossible for a real matrix. At $n=3$ there is thus no such matrix at all, although $k+1\le n$ would permit two. This determinant argument is an aside and is not part of the Lean file.

## Expansion of a vector when n = k + 1

By the theorem of Hurwitz and Radon, which is not proved here, the bound $k+1\le n$ is attained only for $n=1,2,4,8$. When it is attained, $F$ is a square matrix. For square matrices $FF^T=1$ implies $F^TF=1$, so orthonormal rows bring orthonormal columns with them. Any vector $w$ can then be written as

$$
w=F^{T}(Fw)=\sum_{a=0}^{k}(e_a\cdot w)\,e_a,
$$

because the components of $Fw$ are the dot products $e_a\cdot w$. The vectors $v,J_0v,\dots,J_{k-1}v$ form an orthonormal basis, and each term of the sum is the projection of $w$ on one of them.

The condition $n=k+1$ is built into the types of `frame_expansion`, where the matrices have size `k + 1`. The exchange of the factors is made by `mul_eq_one_comm`, the equation `e` is $F^TFw=w$, and the final calculation writes out its component $i$ as the sum over $a$.

```lean
/-- For a Hurwitz-Radon family of `k` matrices of size `k + 1`, every vector `w` is the sum of its
projections on `v, J₁ v, ..., J_k v`, for any unit vector `v`. -/
theorem frame_expansion {k : ℕ} {J : Fin k → Matrix (Fin (k + 1)) (Fin (k + 1)) ℝ}
    (hJ : IsHurwitzRadon J) {v : Fin (k + 1) → ℝ} (hv : v ⬝ᵥ v = 1)
    (w : Fin (k + 1) → ℝ) :
    ∑ a, (frame J v a ⬝ᵥ w) • frame J v a = w := by
  -- for a square matrix, orthonormal rows imply orthonormal columns
  have hF := mul_eq_one_comm.mp (frame_mul_transpose hJ hv)
  have e : (Matrix.of (frame J v))ᵀ *ᵥ (Matrix.of (frame J v) *ᵥ w) = w := by
    rw [Matrix.mulVec_mulVec, hF, Matrix.one_mulVec]
  ext i
  rw [Finset.sum_apply]
  calc ∑ a, ((frame J v a ⬝ᵥ w) • frame J v a) i
      = ∑ a, (Matrix.of (frame J v))ᵀ i a * (Matrix.of (frame J v) *ᵥ w) a := by
        refine Finset.sum_congr rfl fun a _ => ?_
        simp only [Pi.smul_apply, smul_eq_mul]
        exact mul_comm _ _
    _ = w i := congrFun e i
```

## Quaternion units in four dimensions

A family that attains the bound with $k=3$ and $n=4$ comes from the quaternions. Write a quaternion as $q=q_0+q_1\mathbf i+q_2\mathbf j+q_3\mathbf k$ and store it as the vector $(q_0,q_1,q_2,q_3)$. Left multiplication by the three imaginary units gives

$$
\begin{aligned}
\mathbf i\,q&\;\leftrightarrow\;(-q_1,\;q_0,\;-q_3,\;q_2),\\
\mathbf j\,q&\;\leftrightarrow\;(-q_2,\;q_3,\;q_0,\;-q_1),\\
\mathbf k\,q&\;\leftrightarrow\;(-q_3,\;-q_2,\;q_1,\;q_0).
\end{aligned}
$$

Reading off the coefficients row by row yields three real matrices $J_0,J_1,J_2$.

```lean
/-- Left multiplication by the three imaginary quaternion units, as real 4 by 4 matrices. -/
def quaternionUnits : Fin 3 → Matrix (Fin 4) (Fin 4) ℝ :=
  ![!![0, -1, 0, 0; 1, 0, 0, 0; 0, 0, 0, -1; 0, 0, 1, 0],
    !![0, 0, -1, 0; 0, 0, 0, 1; 1, 0, 0, 0; 0, -1, 0, 0],
    !![0, 0, 0, -1; 0, 0, -1, 0; 0, 1, 0, 0; 1, 0, 0, 0]]
```

Because quaternion multiplication is associative, products of these matrices correspond to products of the units. The relations $\mathbf i^2=\mathbf j^2=\mathbf k^2=-1$ give $J_i^2=-1$, and $\mathbf i\mathbf j=-\mathbf j\mathbf i$, with its two companions, gives the anticommutation. Antisymmetry is visible in the entries: in each matrix, every $1$ has a $-1$ at the transposed position.

For $v=(1,0,0,0)$ the four vectors $v,J_0v,J_1v,J_2v$ are the standard basis of $\mathbb R^4$. For any other unit vector they form another orthonormal basis.

The Lean proof does not pass through quaternion algebra. It runs over the matrix indices with `fin_cases` and checks each relation entry by entry, expanding every matrix product as a sum of four terms. In the anticommutation field, the cases with $i=j$ are discarded because they contradict the hypothesis `hij`.

```lean
/-- The three quaternion units form a Hurwitz-Radon family of 4 by 4 matrices. -/
theorem quaternionUnits_witness : IsHurwitzRadon quaternionUnits where
  antisymm := by
    intro i
    fin_cases i <;> ext a b <;> fin_cases a <;> fin_cases b <;> simp [quaternionUnits]
  square := by
    intro i
    fin_cases i <;> ext a b <;> fin_cases a <;> fin_cases b <;>
      simp [quaternionUnits, Matrix.mul_apply, Fin.sum_univ_four]
  anticomm := by
    intro i j hij
    fin_cases i <;> fin_cases j <;> first
      | exact absurd rfl hij
      | (ext a b
         fin_cases a <;> fin_cases b <;>
           simp [quaternionUnits, Matrix.mul_apply, Fin.sum_univ_four])

end

end HurwitzRadonFrame
```

```lean
#print axioms HurwitzRadonFrame.orthonormal_frame_and_bound
#print axioms HurwitzRadonFrame.frame_expansion
```

```
'HurwitzRadonFrame.orthonormal_frame_and_bound' depends on axioms: [propext, Classical.choice, Quot.sound]
'HurwitzRadonFrame.frame_expansion' depends on axioms: [propext, Classical.choice, Quot.sound]
```
